import Mathlib

/-!
# Sensitivities of an orifice-flow calibration pressure

A gas throughput Q enters chamber 1, passes through an orifice into chamber 2 and is removed by a pump. There are no other gas sources. The orifice has the conductance g, and the pump has the speed w, referred to chamber 2. The steady pressures p₁ and p₂ of the two chambers obey the balances Q = g(p₁ − p₂) and Q = w p₂. These give p₁/Q = 1/g + 1/w and the pressure ratio p₁/p₂ = 1 + w/g. The symbol x stands for p₁/p₂ − 1, the excess of the pressure ratio over one, so that g p₁/Q = (1 + x)/x. The theorems compute logarithmic derivatives of p₁ at fixed Q from these expressions.
-/

open Real

namespace SensitivitiesOfAnOrificeFlowCalibration

/-- At fixed throughput and orifice conductance, the logarithmic derivative of the pressure p₁ = Q(1/g + 1/w) with respect to the logarithm of the pump speed w is −1/(1 + w/g), minus the reciprocal of the pressure ratio. -/
theorem pump_speed_sensitivity_eq_neg_inv_pressure_ratio (g w : ℝ) (hg : 0 < g) (hw : 0 < w) :
    w * deriv (fun w ↦ log (1 / g + 1 / w)) w = (-1) / (1 + w / g) := by
  have hder : HasDerivAt (fun w ↦ log (1 / g + 1 / w)) _ w :=
    (((hasDerivAt_const _ 1).fun_div (hasDerivAt_id' _) (by positivity)).const_add (1 / g)).log (by positivity)
  rw [hder.deriv]
  field_simp
  ring

/-- At fixed throughput and pump speed, the logarithmic derivative of the pressure p₁ = Q(1/g + 1/w) with respect to the logarithm of the orifice conductance g is −(1 − p₂/p₁), where p₁/p₂ = 1 + w/g. -/
theorem conductance_sensitivity_at_fixed_pump_speed (g w : ℝ) (hg : 0 < g) (hw : 0 < w) :
    g * deriv (fun g ↦ log (1 / g + 1 / w)) g = -(1 - 1 / (1 + w / g)) := by
  have hder : HasDerivAt (fun g ↦ log (1 / g + 1 / w)) _ g :=
    (((hasDerivAt_const _ 1).fun_div (hasDerivAt_id' _) (by positivity)).add_const (1 / w)).log (by positivity)
  rw [hder.deriv]
  field_simp
  ring

/-- At fixed throughput and orifice conductance, the logarithmic derivative of the pressure p₁ = (Q/g)(1 + x)/x with respect to the logarithm of the pressure ratio 1 + x is −1/x. -/
theorem pressure_ratio_sensitivity_at_fixed_conductance (x : ℝ) (hx : 0 < x) :
    (1 + x) * deriv (fun x ↦ log ((1 + x) / x)) x = (-1) / x := by
  have hder : HasDerivAt (fun x ↦ log ((1 + x) / x)) _ x :=
    (((hasDerivAt_id' _).const_add 1).fun_div (hasDerivAt_id' _) (by positivity)).log (by positivity)
  rw [hder.deriv]
  field_simp
  ring

end SensitivitiesOfAnOrificeFlowCalibration
